import Mathlib

/-!
# Charge pumped by the Meyer model of a MOS transistor

The Meyer model represents a long n-channel MOS transistor's gate charge (quasi-static, strong inversion, constant mobility, total oxide capacitance C) by capacitors from gate to source, drain and body. For overdrives a, b > 0 at source and drain (triode region), the mean overdrive is Fab = F(a,b) = 2(a²+ab+b²)/(3(a+b)). Fa = ∂F/∂a and Fb = ∂F/∂b are the gate–source and gate–drain capacitances divided by C. Depletion charge is assumed linear in channel potential; dl is the depletion-to-oxide capacitance ratio.

An integrator switch turns on with its drain a voltage dd above its fixed source, reaching source overdrive hh; the drain discharges, the gate falls, the drain recharges. Bn is the gate-to-body charge per cycle divided by C. With loop width w = (1+dl)·dd ≤ hh, rn = w/(2hh−w); rz is rn at dl=0. Alongside s = a+b, x means a−b; elsewhere x means rz.
-/

open Real

namespace ChargePumpedByTheMeyerModel

/-- In the triode region, the derivative of the mean overdrive F with respect to the drain overdrive b is Fb = (2/3)[1 − a²/(a+b)²]. -/
theorem deriv_mean_overdrive_wrt_drain_overdrive (a b Fb : ℝ) (ha : 0 < a) (hb : 0 < b) (eFb : Fb = 2 * (1 - a ^ 2 / (a + b) ^ 2) / 3) :
    deriv (fun b ↦ 2 * (a ^ 2 + a * b + b ^ 2) / (3 * (a + b))) b = Fb := by
  subst eFb
  have hder : HasDerivAt (fun b ↦ 2 * (a ^ 2 + a * b + b ^ 2) / (3 * (a + b))) _ b :=
    (((((hasDerivAt_id' _).const_mul a).const_add (a ^ 2)).fun_add ((hasDerivAt_id' _).fun_pow 2)).const_mul 2).fun_div (((hasDerivAt_id' _).const_add a).const_mul 3) (by positivity)
  rw [hder.deriv]
  field_simp
  ring

/-- For equal positive overdrives at source and drain, the triode expression for Fb, which there coincides with that for Fa, equals 1/2. -/
theorem capacitance_factor_eq_half_at_equal_overdrives (a : ℝ) (ha : 0 < a) :
    2 * (1 - a ^ 2 / (a + a) ^ 2) / 3 = 1 / 2 := by
  field_simp
  ring

/-- At the edge of saturation, b = 0 with a > 0, the triode expression Fa = (2/3)[1 − b²/(a+b)²] equals 2/3. -/
theorem source_capacitance_factor_at_saturation_edge (a : ℝ) (ha : 0 < a) (hne : (a + 0) ^ 2 ≠ 0) :
    2 * (1 - 0 ^ 2 / (a + 0) ^ 2) / 3 = 2 / 3 := by
  ring

/-- In the triode region, minus the derivative of Fa = (2/3)[1 − b²/(a+b)²] with respect to b equals 4ab/(3(a+b)³), the integrand of the area integral for the pumped charge divided by C. -/
theorem neg_deriv_source_capacitance_factor_wrt_drain_overdrive (a b : ℝ) (ha : 0 < a) (hb : 0 < b) :
    -deriv (fun b ↦ 2 * (1 - b ^ 2 / (a + b) ^ 2) / 3) b = 4 * a * b / (3 * (a + b) ^ 3) := by
  have hder : HasDerivAt (fun b ↦ 2 * (1 - b ^ 2 / (a + b) ^ 2) / 3) _ b :=
    (((((hasDerivAt_id' _).fun_pow 2).fun_div (((hasDerivAt_id' _).const_add a).fun_pow 2) (by positivity)).const_sub 1).const_mul 2).div_const 3
  rw [hder.deriv]
  field_simp
  ring

/-- In the triode region, the factor 1 − Fa − Fb of the gate–body capacitance equals (a−b)²/(3(a+b)²). -/
theorem body_capacitance_factor_in_triode_region (a b Fa Fb : ℝ) (ha : 0 < a) (hb : 0 < b) (eFa : Fa = 2 * (1 - b ^ 2 / (a + b) ^ 2) / 3)
    (eFb : Fb = 2 * (1 - a ^ 2 / (a + b) ^ 2) / 3) :
    1 - Fa - Fb = (a - b) ^ 2 / (3 * (a + b) ^ 2) := by
  subst eFb eFa
  field_simp
  ring

/-- Written in terms of the sum s > 0 and the difference x > 0 of the end overdrives, the triode expression for Fa exceeds 1/2 by x/(3s) − x²/(6s²). -/
theorem source_capacitance_factor_minus_half_in_sum_and_difference (s x : ℝ) (hs : 0 < s) (hx : 0 < x) (hne : ((s + x) / 2 + (s - x) / 2) ^ 2 ≠ 0) :
    2 * (1 - ((s - x) / 2) ^ 2 / ((s + x) / 2 + (s - x) / 2) ^ 2) / 3 - 1 / 2 = x / (3 * s) - x ^ 2 / (6 * s ^ 2) := by
  grind

/-- In the triode region, the mean overdrive along the channel equals the average (a+b)/2 of its end values plus (a−b)²/(6(a+b)). -/
theorem mean_overdrive_eq_end_average_plus_correction (a b Fab : ℝ) (ha : 0 < a) (hb : 0 < b)
    (eFab : Fab = 2 * (a ^ 2 + a * b + b ^ 2) / (3 * (a + b))) :
    Fab = (a + b) / 2 + (a - b) ^ 2 / (6 * (a + b)) := by
  subst eFab
  field_simp
  ring

/-- The gate-to-body charge per cycle divided by C, given as Bn = dl·[hh − F(hh, hh−w)]/(1+dl) with w = (1+dl)·dd, equals dl·dd·(3 − rn)/6. -/
theorem body_charge_per_cycle_closed_form (dl hh dd Bn rn : ℝ) (hdl : 0 < dl) (hhh : 0 < hh) (hdd : 0 < dd)
    (hne : 3 * (hh + (hh - (1 + dl) * dd)) ≠ 0) (hne1 : 2 * hh - (1 + dl) * dd ≠ 0)
    (eBn : Bn = dl * (hh - 2 * (hh ^ 2 + hh * (hh - (1 + dl) * dd) + (hh - (1 + dl) * dd) ^ 2) / (3 * (hh + (hh - (1 + dl) * dd)))) / (1 + dl))
    (ern : rn = (1 + dl) * dd / (2 * hh - (1 + dl) * dd)) :
    Bn = dl * dd * (3 - rn) / 6 := by
  subst ern eBn
  grind

/-- At fixed hh, the signal voltage dd times the derivative of the ratio rz = dd/(2hh − dd) with respect to dd equals rz(1 + rz). -/
theorem signal_times_deriv_loop_ratio (hh dd rz : ℝ) (hhh : 0 < hh) (hdd : 0 < dd) (hne : 2 * hh - dd ≠ 0)
    (erz : rz = dd / (2 * hh - dd)) :
    dd * deriv (fun dd ↦ dd / (2 * hh - dd)) dd = rz * (1 + rz) := by
  subst erz
  have hder : HasDerivAt (fun dd ↦ dd / (2 * hh - dd)) _ dd :=
    (hasDerivAt_id' _).fun_div ((hasDerivAt_id' _).const_sub (2 * hh)) hne
  rw [hder.deriv]
  field_simp
  ring

/-- For x > 0, the factor x² − 1 − 2 ln x in the first-order correction to the source charge per cycle has derivative 2x − 2/x with respect to the ratio x. -/
theorem deriv_source_charge_correction_factor (x : ℝ) (hx : 0 < x) :
    deriv (fun x ↦ x ^ 2 - 1 - 2 * log x) x = 2 * x - 2 / x := by
  have hder : HasDerivAt (fun x ↦ x ^ 2 - 1 - 2 * log x) _ x :=
    (((hasDerivAt_id' _).fun_pow 2).sub_const 1).fun_sub (((hasDerivAt_id' _).log (by positivity)).const_mul 2)
  rw [hder.deriv]
  ring

/-- For x > 0, the factor 1 + x − 2 ln x of the source charge per cycle at fixed depletion charge, minus the factor x² − 1 − 2 ln x of its first-order correction, equals (1 + x)(2 − x). -/
theorem uncorrected_minus_correction_factor_of_source_charge (x : ℝ) (hx : 0 < x) :
    1 + x - 2 * log x - (x ^ 2 - 1 - 2 * log x) = (1 + x) * (2 - x) := by
  ring

end ChargePumpedByTheMeyerModel
